import Mathlib

/-!
# Growth of a product layer with volume expansion: metal flux balance and linear–parabolic kinetics

A reactant diffuses through a planar product layer and converts the underlying solid at a sharp front, conserving metal atoms. Os is the volume per metal atom in the solid, Zs the product-to-solid ratio of these volumes, and u the front's speed into the resting solid. Ds is the reactant's diffusion coefficient, Cs its fixed number density just inside the outer surface, ks the first-order rate constant at the front (a velocity), and Ns the number of reactant molecules spent per unit product volume.

Starting from a bare surface, in the quasi-steady limit (Cs/Ns → 0), the layer thickness x after exposure time t obeys x² + As·x = Bs·t, with As = 2·Ds/ks and parabolic constant Bs = 2·Ds·Cs/Ns. Its solution x = √(Bs·t + As²/4) − As/2 is taken as given. All variables are positive; derivatives are with respect to t.
-/

open Real

namespace GrowthOfAProductLayerWith

/-- If the product moves with velocity −(Zs − 1)·u, counted positive into the solid, the flux of metal atoms leaving the front into the product equals the flux u/Os arriving from the solid. -/
theorem metal_flux_balances_at_front (u Zs Os : ℝ) (hu : 0 < u) (hZs : 0 < Zs) (hOs : 0 < Os) :
    (u - (-(Zs - 1)) * u) / (Zs * Os) = u / Os := by
  field_simp
  ring

/-- For the thickness x = √(2·Ds·Cs·t/Ns + (Ds/ks)²) − Ds/ks, the reactant consumption rate per unit area, Ns·dx/dt, equals the surface density Cs divided by the sum of the reaction resistance 1/ks and the diffusion resistance x/Ds. -/
theorem consumption_rate_eq_surface_density_div_series_resistance (t Ds ks Ns Cs : ℝ) (ht : 0 < t) (hDs : 0 < Ds) (hks : 0 < ks) (hNs : 0 < Ns)
    (hCs : 0 < Cs)
    (hne : 1 / ks + (√(2 * Ds * Cs / Ns * t + (Ds / ks) ^ 2) - Ds / ks) / Ds ≠ 0) :
    Ns * deriv (fun t ↦ √(2 * Ds * Cs / Ns * t + (Ds / ks) ^ 2) - Ds / ks) t = Cs / (1 / ks + (√(2 * Ds * Cs / Ns * t + (Ds / ks) ^ 2) - Ds / ks) / Ds) := by
  have hder : HasDerivAt (fun t ↦ √(2 * Ds * Cs / Ns * t + (Ds / ks) ^ 2) - Ds / ks) _ t :=
    ((((hasDerivAt_id' _).const_mul (2 * Ds * Cs / Ns)).add_const ((Ds / ks) ^ 2)).sqrt (by positivity)).sub_const (Ds / ks)
  rw [hder.deriv]
  field_simp
  ring

/-- For the thickness x = √(Bs·t + As²/4) − As/2, the logarithmic derivative with respect to exposure time, (t/x)·dx/dt, equals (x + As)/(2x + As). -/
theorem log_derivative_of_thickness_with_exposure_time (t As Bs : ℝ) (ht : 0 < t) (hAs : 0 < As) (hBs : 0 < Bs)
    (hne : √(Bs * t + As ^ 2 / 4) - As / 2 ≠ 0)
    (hne1 : 2 * (√(Bs * t + As ^ 2 / 4) - As / 2) + As ≠ 0) :
    t * deriv (fun t ↦ √(Bs * t + As ^ 2 / 4) - As / 2) t / (√(Bs * t + As ^ 2 / 4) - As / 2) = (√(Bs * t + As ^ 2 / 4) - As / 2 + As) / (2 * (√(Bs * t + As ^ 2 / 4) - As / 2) + As) := by
  have hder : HasDerivAt (fun t ↦ √(Bs * t + As ^ 2 / 4) - As / 2) _ t :=
    ((((hasDerivAt_id' _).const_mul Bs).add_const (As ^ 2 / 4)).sqrt (by positivity)).sub_const (As / 2)
  rw [hder.deriv]
  grind

end GrowthOfAProductLayerWith
